import Mathlib

/-!
# Porod ratio and pore wall area of a two-phase film

A statistically homogeneous film of pores and skeleton with sharp walls scatters X-rays in the Born approximation. Here p is the porosity, d the magnitude of the scattering length density contrast, and z the wall area per unit volume. The directionally averaged correlation function C(r) of the pore indicator, at separation r, has C(0) = p(1 − p) and C′(0) = −z/4. For the intensity I at scattering vector q, the Porod constant K = lim q⁴I = 2πd²z and the invariant Q = ∫₀^∞ q²I dq = 2π²d²p(1 − p) are taken as given, so z = πp(1 − p)K/Q. Two models are considered: dilute, independently placed spherical pores of radius Rs and number density nu; and cells cut by isotropic Poisson planes of area 2/a per unit volume, each cell independently a pore with probability p.
-/

open Real

namespace PorodRatioAndPoreWallArea

/-- The reciprocals of the mean chord lengths 4p/z in the pores and 4(1 − p)/z in the skeleton add up to πK/(4Q), with K = 2πd²z and Q = 2π²d²p(1 − p). -/
theorem sum_inverse_chord_lengths_eq_porod_ratio (d z p : ℝ) (hd : 0 < d) (hz : 0 < z) (hp : 0 < p) (hne : 4 * (1 - p) ≠ 0)
    (hne1 : 4 * 2 * π ^ 2 * d ^ 2 * p * (1 - p) ≠ 0) :
    z / (4 * p) + z / (4 * (1 - p)) = π * (2 * π * d ^ 2 * z) / (4 * 2 * π ^ 2 * d ^ 2 * p * (1 - p)) := by
  grind

/-- The porosity factor p(1 − p) in z = πp(1 − p)K/Q has the logarithmic derivative (1 − 2p)/(p(1 − p)) with respect to p. -/
theorem log_derivative_of_porosity_factor (p : ℝ) (hp : 0 < p) (hne : p * (1 - p) ≠ 0) :
    deriv (fun p ↦ p * (1 - p)) p / (p * (1 - p)) = (1 - 2 * p) / (p * (1 - p)) := by
  have hder : HasDerivAt (fun p ↦ p * (1 - p)) _ p :=
    (hasDerivAt_id' _).fun_mul ((hasDerivAt_id' _).const_sub 1)
  rw [hder.deriv]
  ring

/-- For dilute spherical pores, the correlation function nu·(4πRs³/3 − πRs²r + πr³/12), which applies for r ≤ 2Rs, has a slope at r = 0 equal to −1/4 times the wall area per unit volume 4πRs²·nu. -/
theorem dilute_spheres_correlation_slope_at_origin (Rs nu : ℝ) (hRs : 0 < Rs) (hnu : 0 < nu) :
    deriv (fun r ↦ nu * (4 * π * Rs ^ 3 / 3 - π * Rs ^ 2 * r + π * r ^ 3 / 12)) 0 = (-(4 * π * Rs ^ 2 * nu)) / 4 := by
  have hder : HasDerivAt (fun r ↦ nu * (4 * π * Rs ^ 3 / 3 - π * Rs ^ 2 * r + π * r ^ 3 / 12)) _ 0 :=
    ((((hasDerivAt_id' _).const_mul (π * Rs ^ 2)).const_sub (4 * π * Rs ^ 3 / 3)).fun_add ((((hasDerivAt_id' _).fun_pow 3).const_mul π).div_const 12)).const_mul nu
  rw [hder.deriv]
  ring

/-- In the Poisson cell model, the correlation function p(1 − p)·exp(−r/a) has a slope at r = 0 equal to −1/4 times the wall area per unit volume. That area is the probability 2p(1 − p) that a face is a wall, times the plane area per unit volume 2/a. -/
theorem poisson_cells_correlation_slope_at_origin (a p : ℝ) (ha : 0 < a) (hp : 0 < p) :
    deriv (fun r ↦ p * (1 - p) * exp ((-r) / a)) 0 = (-(2 * p * (1 - p) * 2 / a)) / 4 := by
  have hder : HasDerivAt (fun r ↦ p * (1 - p) * exp ((-r) / a)) _ 0 :=
    ((hasDerivAt_id' _).fun_neg.div_const a).exp.const_mul (p * (1 - p))
  rw [hder.deriv]
  simp
  ring

end PorodRatioAndPoreWallArea
